import Mathlib

/-!
# Exchange energy and charge sweet spot of an exchange-only qubit in a triple quantum dot

Three electrons occupy a chain of three quantum dots (Hubbard model, one orbital each). Other charge configurations lie above (1,1,1) by much more than the hopping. Hoppings and charging energies are independent of the dot energies. To second order in its hopping ts, a bond's exchange energy is J = 2ts²/(Uo+es) + 2ts²/(Um−es). Here es is the detuning (outer minus middle dot energy), Uo and Um are the outer and middle charging energies, and Us is their common value (the outer one when Um alone is doubled). The left, middle and right dot energies are ea, eb, ec; the left and right hoppings are ta, tb. At common detuning es, the qubit frequency f obeys hf = 4wŪ/(Ū²−xs²), with w² = ta⁴−ta²tb²+tb⁴, Ū = (Uo+Um)/2 and xs = es−(Um−Uo)/2. A stray charge raises both detunings by ds.
-/

open Real

namespace ExchangeEnergyAndChargeSweetSpot

/-- The two second-order contributions to the exchange energy add up to 4ts²Ū/(Ū² − (es − (Um−Uo)/2)²), where Ū = (Uo+Um)/2 is the mean charging energy. -/
theorem exchange_energy_as_single_fraction (Uo Um ts es : ℝ) (hUo : 0 < Uo) (hUm : 0 < Um) (hts : 0 < ts) (hne : Uo + es ≠ 0)
    (hne1 : Um - es ≠ 0) (hne2 : ((Uo + Um) / 2) ^ 2 - (es - (Um - Uo) / 2) ^ 2 ≠ 0) :
    2 * ts ^ 2 / (Uo + es) + 2 * ts ^ 2 / (Um - es) = 4 * ts ^ 2 * ((Uo + Um) / 2) / (((Uo + Um) / 2) ^ 2 - (es - (Um - Uo) / 2) ^ 2) := by
  grind

/-- When all dots have the charging energy Us, the exchange energy is 4ts²Us/(Us² − es²). -/
theorem exchange_energy_for_equal_charging_energies (Us ts es : ℝ) (hUs : 0 < Us) (hts : 0 < ts) (hne : Us + es ≠ 0) (hne1 : Us - es ≠ 0)
    (hne2 : Us ^ 2 - es ^ 2 ≠ 0) :
    2 * ts ^ 2 / (Us + es) + 2 * ts ^ 2 / (Us - es) = 4 * ts ^ 2 * Us / (Us ^ 2 - es ^ 2) := by
  field_simp
  ring

/-- The derivative of the exchange energy with respect to the detuning vanishes at es = (Um − Uo)/2. -/
theorem exchange_detuning_slope_vanishes_at_sweet_spot (Uo Um ts : ℝ) (hUo : 0 < Uo) (hUm : 0 < Um) (hts : 0 < ts)
    (hne : Uo + (Um - Uo) / 2 ≠ 0) (hne1 : Um - (Um - Uo) / 2 ≠ 0) :
    deriv (fun es ↦ 2 * ts ^ 2 / (Uo + es) + 2 * ts ^ 2 / (Um - es)) ((Um - Uo) / 2) = 0 := by
  have hder : HasDerivAt (fun es ↦ 2 * ts ^ 2 / (Uo + es) + 2 * ts ^ 2 / (Um - es)) _ ((Um - Uo) / 2) :=
    ((hasDerivAt_const _ (2 * ts ^ 2)).fun_div ((hasDerivAt_id' _).const_add Uo) (by positivity)).fun_add ((hasDerivAt_const _ (2 * ts ^ 2)).fun_div ((hasDerivAt_id' _).const_sub Um) (by positivity))
  rw [hder.deriv]
  ring

/-- For equal charging energies, the derivative of the left bond's exchange energy with respect to the left dot energy ea vanishes when ea equals the middle dot energy eb. -/
theorem left_exchange_stationary_in_left_dot_energy (Us ta eb : ℝ) (hUs : 0 < Us) (hta : 0 < ta) (hne : Us ^ 2 - (eb - eb) ^ 2 ≠ 0) :
    deriv (fun ea ↦ 4 * ta ^ 2 * Us / (Us ^ 2 - (ea - eb) ^ 2)) eb = 0 := by
  have hder : HasDerivAt (fun ea ↦ 4 * ta ^ 2 * Us / (Us ^ 2 - (ea - eb) ^ 2)) _ eb :=
    (hasDerivAt_const _ (4 * ta ^ 2 * Us)).fun_div ((((hasDerivAt_id' _).sub_const eb).fun_pow 2).const_sub (Us ^ 2)) (by positivity)
  rw [hder.deriv]
  ring

/-- For equal charging energies, the derivative of the right bond's exchange energy with respect to the right dot energy ec vanishes when ec equals the middle dot energy eb. -/
theorem right_exchange_stationary_in_right_dot_energy (Us tb eb : ℝ) (hUs : 0 < Us) (htb : 0 < tb) (hne : Us ^ 2 - (eb - eb) ^ 2 ≠ 0) :
    deriv (fun ec ↦ 4 * tb ^ 2 * Us / (Us ^ 2 - (ec - eb) ^ 2)) eb = 0 := by
  have hder : HasDerivAt (fun ec ↦ 4 * tb ^ 2 * Us / (Us ^ 2 - (ec - eb) ^ 2)) _ eb :=
    (hasDerivAt_const _ (4 * tb ^ 2 * Us)).fun_div ((((hasDerivAt_id' _).sub_const eb).fun_pow 2).const_sub (Us ^ 2)) (by positivity)
  rw [hder.deriv]
  ring

/-- For equal charging energies, the qubit frequency is proportional to 4Us/(Us² − xs²). Raising a positive offset xs from the sweet spot by ds > 0 changes this by the fraction (2·xs·ds + ds²)/(Us² − (xs + ds)²). -/
theorem fractional_frequency_shift_from_stray_charge (Us ds xs : ℝ) (hUs : 0 < Us) (hds : 0 < ds) (hxs : 0 < xs)
    (hne : 4 * Us / (Us ^ 2 - xs ^ 2) ≠ 0) (hne1 : Us ^ 2 - (xs + ds) ^ 2 ≠ 0)
    (hne2 : Us ^ 2 - xs ^ 2 ≠ 0) :
    4 * Us / (Us ^ 2 - (xs + ds) ^ 2) / (4 * Us / (Us ^ 2 - xs ^ 2)) - 1 = (2 * xs * ds + ds ^ 2) / (Us ^ 2 - (xs + ds) ^ 2) := by
  field_simp
  ring

/-- Doubling the left hopping ta changes w² = ta⁴ − ta²tb² + tb⁴ by 3ta²(5ta² − tb²). -/
theorem change_of_w_squared_on_doubling_left_hopping (ta tb : ℝ) (hta : 0 < ta) (htb : 0 < tb) :
    (2 * ta) ^ 4 - (2 * ta) ^ 2 * tb ^ 2 + tb ^ 4 - (ta ^ 4 - ta ^ 2 * tb ^ 2 + tb ^ 4) = 3 * ta ^ 2 * (5 * ta ^ 2 - tb ^ 2) := by
  ring

/-- For equal charging energies, the logarithmic sensitivity of the exchange energy to the hopping, (ts/J)·∂J/∂ts, equals 2 at any detuning where J is defined. -/
theorem exchange_log_derivative_in_hopping_eq_two (Us ts es : ℝ) (hUs : 0 < Us) (hts : 0 < ts)
    (hne : 4 * ts ^ 2 * Us / (Us ^ 2 - es ^ 2) ≠ 0) (hne1 : Us ^ 2 - es ^ 2 ≠ 0) :
    ts * deriv (fun ts ↦ 4 * ts ^ 2 * Us / (Us ^ 2 - es ^ 2)) ts / (4 * ts ^ 2 * Us / (Us ^ 2 - es ^ 2)) = 2 := by
  have hder : HasDerivAt (fun ts ↦ 4 * ts ^ 2 * Us / (Us ^ 2 - es ^ 2)) _ ts :=
    ((((hasDerivAt_id' _).fun_pow 2).const_mul 4).mul_const Us).div_const (Us ^ 2 - es ^ 2)
  rw [hder.deriv]
  field_simp
  ring

/-- With outer charging energy Us and middle charging energy 2Us, the derivative of J/ts² with respect to the detuning, divided by J/ts² itself, is −1/(2Us) at zero detuning. -/
theorem relative_exchange_slope_with_doubled_middle_charging_energy (Us : ℝ) (hUs : 0 < Us) (hne : 2 / (Us + 0) + 2 / (2 * Us - 0) ≠ 0) (hne1 : Us + 0 ≠ 0)
    (hne2 : 2 * Us - 0 ≠ 0) :
    deriv (fun es ↦ 2 / (Us + es) + 2 / (2 * Us - es)) 0 / (2 / (Us + 0) + 2 / (2 * Us - 0)) = (-1) / (2 * Us) := by
  have hder : HasDerivAt (fun es ↦ 2 / (Us + es) + 2 / (2 * Us - es)) _ 0 :=
    ((hasDerivAt_const _ 2).fun_div ((hasDerivAt_id' _).const_add Us) (by positivity)).fun_add ((hasDerivAt_const _ 2).fun_div ((hasDerivAt_id' _).const_sub (2 * Us)) (by positivity))
  rw [hder.deriv]
  grind

/-- With outer charging energy Us and middle charging energy 2Us, the derivative of J/ts² with respect to the detuning at zero detuning, divided by 4/Us³, is −3Us/8. The divisor 4/Us³ is the coefficient of es² in J/ts² for equal charging energies Us. -/
theorem doubled_middle_exchange_slope_over_reference_quadratic_coefficient (Us : ℝ) (hUs : 0 < Us) (hne : Us + 0 ≠ 0) (hne1 : 2 * Us - 0 ≠ 0) :
    deriv (fun es ↦ 2 / (Us + es) + 2 / (2 * Us - es)) 0 / (4 / Us ^ 3) = (-3) * Us / 8 := by
  have hder : HasDerivAt (fun es ↦ 2 / (Us + es) + 2 / (2 * Us - es)) _ 0 :=
    ((hasDerivAt_const _ 2).fun_div ((hasDerivAt_id' _).const_add Us) (by positivity)).fun_add ((hasDerivAt_const _ 2).fun_div ((hasDerivAt_id' _).const_sub (2 * Us)) (by positivity))
  rw [hder.deriv]
  field_simp
  ring

end ExchangeEnergyAndChargeSweetSpot
